import Mathlib

/-!
# Riccati parametrisation of the Eilenberger equations in a ballistic SNS junction

In a ballistic superconductor–normal–superconductor junction, electrons moving along +x with velocity v have Green functions g, f and f̄ obeying the clean Eilenberger equations

ħv ∂f/∂x = 2·Da·g − 2wf,
−ħv ∂f̄/∂x = 2·Db·g − 2wf̄.

Here w is the Matsubara frequency, measured as an energy, Da stands for the pair potential Δ(x), and Db for its conjugate Δ*(x). The normalisation g² + f·f̄ = 1 is satisfied by writing f = 2p/(1 + pq), f̄ = 2q/(1 + pq), g = (1 − pq)/(1 + pq). The amplitudes p and q are taken to obey the Riccati equations

ħv ∂p/∂x = Da − 2wp − Db·p²,
−ħv ∂q/∂x = Db − 2wq − Da·q².

The theorems check the chain-rule algebra linking these equations, with p, q, w, Da and Db treated as independent positive reals.
-/

open Real

namespace RiccatiParametrisationOfTheEilenbergerEquations

/-- For f = 2p/(1 + pq), the chain-rule expression for ħv ∂f/∂x, with the x-derivatives of p and q replaced according to the Riccati equations, equals 2·Da·g − 2wf, the right-hand side of the Eilenberger equation for f. -/
theorem riccati_chain_rule_gives_eilenberger_rhs_for_f (p q w Da Db : ℝ) (hp : 0 < p) (hq : 0 < q) (hw : 0 < w) (hDa : 0 < Da) (hDb : 0 < Db) :
    deriv (fun p ↦ 2 * p / (1 + p * q)) p * (Da - 2 * w * p - Db * p ^ 2) - deriv (fun q ↦ 2 * p / (1 + p * q)) q * (Db - 2 * w * q - Da * q ^ 2) = 2 * Da * (1 - p * q) / (1 + p * q) - 2 * w * 2 * p / (1 + p * q) := by
  have hder1 : HasDerivAt (fun p ↦ 2 * p / (1 + p * q)) _ p :=
    ((hasDerivAt_id' _).const_mul 2).fun_div (((hasDerivAt_id' _).mul_const q).const_add 1) (by positivity)
  have hder2 : HasDerivAt (fun q ↦ 2 * p / (1 + p * q)) _ q :=
    (hasDerivAt_const _ (2 * p)).fun_div (((hasDerivAt_id' _).const_mul p).const_add 1) (by positivity)
  rw [hder1.deriv, hder2.deriv]
  field_simp
  ring

/-- For f̄ = 2q/(1 + pq), the chain-rule expression for −ħv ∂f̄/∂x, with the x-derivatives of p and q replaced according to the Riccati equations, equals 2·Db·g − 2wf̄, the right-hand side of the Eilenberger equation for f̄. -/
theorem riccati_chain_rule_gives_eilenberger_rhs_for_f_bar (p q w Da Db : ℝ) (hp : 0 < p) (hq : 0 < q) (hw : 0 < w) (hDa : 0 < Da) (hDb : 0 < Db) :
    (-deriv (fun p ↦ 2 * q / (1 + p * q)) p) * (Da - 2 * w * p - Db * p ^ 2) + deriv (fun q ↦ 2 * q / (1 + p * q)) q * (Db - 2 * w * q - Da * q ^ 2) = 2 * Db * (1 - p * q) / (1 + p * q) - 2 * w * 2 * q / (1 + p * q) := by
  have hder1 : HasDerivAt (fun p ↦ 2 * q / (1 + p * q)) _ p :=
    (hasDerivAt_const _ (2 * q)).fun_div (((hasDerivAt_id' _).mul_const q).const_add 1) (by positivity)
  have hder2 : HasDerivAt (fun q ↦ 2 * q / (1 + p * q)) _ q :=
    ((hasDerivAt_id' _).const_mul 2).fun_div (((hasDerivAt_id' _).const_mul p).const_add 1) (by positivity)
  rw [hder1.deriv, hder2.deriv]
  field_simp
  ring

end RiccatiParametrisationOfTheEilenbergerEquations
